import Mathlib

/-!
# Counting basis functions and double-excitation amplitudes for CO₂ in cc-pCVXZ

Contracted basis functions are counted for CO₂ in cc-pCVXZ, with cardinal number X. A shell of angular momentum l holds 2l+1 spherical or (l+1)(l+2)/2 Cartesian functions. Level n has one spherical shell for each l = 0,…,n−1, hence n² functions; the first m levels hold P(m) = m(m+1)(2m+1)/6. Each C or O atom carries P(X+1) valence functions and a core addition of P(X)−1, giving N(X) = 2(X+1)³+(X+1)−3 for CO₂. The diffuse addition (aug-) brings (X+1)² further functions per atom.

A closed-shell reference with o occupied and v virtual spatial orbitals (N = v+o), with all electrons correlated, has D = ov(ov+1)/2 independent spin-adapted double-excitation amplitudes. Derivatives are taken with respect to v at fixed o, so (v+o)(dD/dv)/D is the logarithmic slope d ln D/d ln N. These counting formulas are taken as given, with real variables.
-/

open Real

namespace CountingBasisFunctionsAndDoubleExcitation

/-- The closed form P(m) = m(m+1)(2m+1)/6 satisfies P(m) − P(m−1) = m², the number of functions in level m. -/
theorem level_count_step_eq_square (m : ℝ) (hm : 0 < m) :
    m * (m + 1) * (2 * m + 1) / 6 - (m - 1) * m * (2 * m - 1) / 6 = m ^ 2 := by
  ring

/-- Raising the cardinal number from X to X+1 increases the basis size N of CO₂ in cc-pCVXZ by 3[(X+2)² + (X+1)²]. -/
theorem basis_size_step_in_cardinal_number (X : ℝ) (hX : 0 < X) :
    2 * (X + 2) ^ 3 + (X + 2) - 3 - (2 * (X + 1) ^ 3 + (X + 1) - 3) = 3 * ((X + 2) ^ 2 + (X + 1) ^ 2) := by
  ring

/-- The number of functions in the first m levels can be written as P(m) = (m+1/2)³/3 − (m+1/2)/12. -/
theorem level_count_eq_cubic_minus_linear (m : ℝ) (hm : 0 < m) :
    m * (m + 1) * (2 * m + 1) / 6 = (m + 1 / 2) ^ 3 / 3 - (m + 1 / 2) / 12 := by
  ring

/-- The size of the core addition minus that of the diffuse addition, P(X) − 1 − (X+1)² per atom, changes by X² − 2 when the cardinal number goes from X to X+1. -/
theorem core_minus_diffuse_count_step (X : ℝ) (hX : 0 < X) :
    (X + 1) * (X + 2) * (2 * X + 3) / 6 - 1 - (X + 2) ^ 2 - (X * (X + 1) * (2 * X + 1) / 6 - 1 - (X + 1) ^ 2) = X ^ 2 - 2 := by
  ring

/-- A Cartesian shell of angular momentum l holds l(l−1)/2 more functions than the spherical shell of the same l. -/
theorem cartesian_shell_excess_over_spherical (l : ℝ) :
    (l + 1) * (l + 2) / 2 - (2 * l + 1) = l * (l - 1) / 2 := by
  ring

/-- For positive o and v, the logarithmic slope of the number of double-excitation amplitudes D with respect to the basis size N = v+o, at fixed o, equals (v+o)(2ov+1)/[v(ov+1)]. -/
theorem doubles_count_log_slope (o v : ℝ) (ho : 0 < o) (hv : 0 < v) :
    (v + o) * deriv (fun v ↦ o * v * (o * v + 1) / 2) v / (o * v * (o * v + 1) / 2) = (v + o) * (2 * o * v + 1) / (v * (o * v + 1)) := by
  have hder : HasDerivAt (fun v ↦ o * v * (o * v + 1) / 2) _ v :=
    (((hasDerivAt_id' _).const_mul o).fun_mul (((hasDerivAt_id' _).const_mul o).add_const 1)).div_const 2
  rw [hder.deriv]
  field_simp
  ring

/-- For positive o and v, the logarithmic slope d ln D/d ln N of the number of double-excitation amplitudes, at fixed o, equals 2 + [(2o²−1)v + o]/[v(ov+1)]. -/
theorem doubles_count_log_slope_eq_two_plus_correction (o v : ℝ) (ho : 0 < o) (hv : 0 < v) :
    (v + o) * deriv (fun v ↦ o * v * (o * v + 1) / 2) v / (o * v * (o * v + 1) / 2) = 2 + ((2 * o ^ 2 - 1) * v + o) / (v * (o * v + 1)) := by
  have hder : HasDerivAt (fun v ↦ o * v * (o * v + 1) / 2) _ v :=
    (((hasDerivAt_id' _).const_mul o).fun_mul (((hasDerivAt_id' _).const_mul o).add_const 1)).div_const 2
  rw [hder.deriv]
  field_simp
  ring

end CountingBasisFunctionsAndDoubleExcitation
